import Mathlib

/-!
# Thermal resistance of a capped bump layer with conducting or insulating sheets

Heat flows steadily by Fourier's law between isothermal ends, through a layer of solder bumps and underfill covered by a cap; side walls are adiabatic and thermal contact is perfect. Xs, Xu and Xc are the resistances times area (thickness over conductivity) of solder, underfill and cap. ff is the solder area fraction, and Dsym = ff·Xu + (1 − ff)·Xs. iso_sym is the resistance times area with a perfectly conducting sheet under the cap; ad_sym is that with insulating sheets along the bump sides, continued through the cap. Their series and parallel formulas are taken as premises. For a trial temperature linear in height within each layer, th is the temperature at the underside of the cap minus that of the cold end beneath the bumps, divided by the end-to-end difference ΔT. Xs, Xu, Xc, ff and th are positive, and denominators are nonzero.
-/

open Real

namespace ThermalResistanceOfACappedBump

/-- With solder and underfill in parallel and the pair in series with the cap, the resistance times area equals Xc + Xs·Xu/Dsym. -/
theorem conducting_sheet_resistance_closed_form (Xs Xu Xc ff Dsym iso_sym : ℝ) (hXs : 0 < Xs) (hXu : 0 < Xu) (hXc : 0 < Xc)
    (hff : 0 < ff) (hne : ff / Xs + (1 - ff) / Xu ≠ 0) (hne1 : Dsym ≠ 0)
    (eDsym : Dsym = ff * Xu + (1 - ff) * Xs)
    (eiso_sym : iso_sym = Xc + 1 / (ff / Xs + (1 - ff) / Xu)) :
    iso_sym = Xc + Xs * Xu / Dsym := by
  subst eiso_sym eDsym
  field_simp

/-- With a solder-plus-cap column in parallel with an underfill-plus-cap column, the resistance times area equals (Xc + Xs)(Xc + Xu)/(Xc + Dsym). -/
theorem insulating_sheet_resistance_closed_form (Xs Xu Xc ff Dsym ad_sym : ℝ) (hXs : 0 < Xs) (hXu : 0 < Xu) (hXc : 0 < Xc) (hff : 0 < ff)
    (hne : ff / (Xc + Xs) + (1 - ff) / (Xc + Xu) ≠ 0) (hne1 : Xc + Dsym ≠ 0)
    (eDsym : Dsym = ff * Xu + (1 - ff) * Xs)
    (ead_sym : ad_sym = 1 / (ff / (Xc + Xs) + (1 - ff) / (Xc + Xu))) :
    ad_sym = (Xc + Xs) * (Xc + Xu) / (Xc + Dsym) := by
  subst ead_sym eDsym
  field_simp
  ring

/-- The vertical-gradient dissipation terms of a solder-plus-cap column, th²/Xs + (1 − th)²/Xc per unit area and per ΔT², equal the column's series conductance per area 1/(Xc + Xs) plus (1/Xs + 1/Xc) times the square of th − Xs/(Xc + Xs). -/
theorem solder_column_dissipation_completed_square (Xs Xc th : ℝ) (hXs : 0 < Xs) (hXc : 0 < Xc) (hth : 0 < th) :
    th ^ 2 / Xs + (1 - th) ^ 2 / Xc = 1 / (Xc + Xs) + (1 / Xs + 1 / Xc) * (th - Xs / (Xc + Xs)) ^ 2 := by
  field_simp
  ring

end ThermalResistanceOfACappedBump
